import Mathlib

/-!
# Drain current of a floating-body transistor with avalanche multiplication

In a silicon-on-insulator transistor without body contact, impact ionisation at the drain sends holes into the film, where they act as base current of a parasitic bipolar transistor. Gate current and junction leakage are neglected. Ms is the electron current leaving the high-field region divided by the electron current entering it, so each entering electron yields Ms − 1 holes. Js is the channel electron current entering the region. The gain bs is the bipolar electron current entering the region divided by the hole current consumed outside it. The steady drain current is then Ms·Js/(1 − bs·(Ms − 1)).

A = (V/V_B)^n belongs to the assumed law Ms = 1/(1 − A), with V the voltage across the region and V_B, n constants. Qh is the excess hole charge stored at time t, starting from zero at constant Js and Ms; tau is Qh divided by the consumed hole current.
-/

open Real

namespace DrainCurrentOfAFloatingBody

/-- With the multiplication 1/(1 − A), the ratio of drain current to channel current is 1/(1 − (1 + bs)·A). -/
theorem drain_to_channel_current_ratio_from_multiplication_law (bs A : ℝ) (hbs : 0 < bs) (hA : 0 < A) (hne : 1 - bs * (1 / (1 - A) - 1) ≠ 0)
    (hne1 : 1 - A ≠ 0) (hne2 : 1 - (1 + bs) * A ≠ 0) :
    1 / (1 - A) / (1 - bs * (1 / (1 - A) - 1)) = 1 / (1 - (1 + bs) * A) := by
  field_simp
  ring

/-- The given exponential expression for the stored hole charge satisfies the hole balance: its time derivative is (Ms − 1)·Js − (1 − bs·(Ms − 1))·Qh/tau. -/
theorem stored_hole_charge_satisfies_balance_equation (Ms bs Js t tau Qh : ℝ) (hMs : 0 < Ms) (hbs : 0 < bs) (hJs : 0 < Js) (ht : 0 < t)
    (htau : 0 < tau) (hne : 1 - bs * (Ms - 1) ≠ 0)
    (eQh : Qh = (Ms - 1) * Js * tau / (1 - bs * (Ms - 1)) * (1 - exp ((-(1 - bs * (Ms - 1))) * t / tau))) :
    deriv (fun t ↦ (Ms - 1) * Js * tau / (1 - bs * (Ms - 1)) * (1 - exp ((-(1 - bs * (Ms - 1))) * t / tau))) t = (Ms - 1) * Js - (1 - bs * (Ms - 1)) * Qh / tau := by
  subst eQh
  have hder : HasDerivAt (fun t ↦ (Ms - 1) * Js * tau / (1 - bs * (Ms - 1)) * (1 - exp ((-(1 - bs * (Ms - 1))) * t / tau))) _ t :=
    ((((hasDerivAt_id' _).const_mul (-(1 - bs * (Ms - 1)))).div_const tau).exp.const_sub 1).const_mul ((Ms - 1) * Js * tau / (1 - bs * (Ms - 1)))
  rw [hder.deriv]
  grind

/-- Counting Ms instead of Ms − 1 holes per entering electron changes the calculated drain current by the factor 1 + bs/(1 − bs·Ms). -/
theorem drain_current_ratio_for_miscounted_holes (Ms bs : ℝ) (hMs : 0 < Ms) (hbs : 0 < bs) (hne : 1 - bs * Ms ≠ 0) :
    (1 - bs * (Ms - 1)) / (1 - bs * Ms) = 1 + bs / (1 - bs * Ms) := by
  field_simp
  ring

/-- At the multiplication 1/bs, the formula for the steady drain current gives Js/bs². -/
theorem drain_current_at_multiplication_inverse_gain (bs Js : ℝ) (hbs : 0 < bs) (hJs : 0 < Js) (hne : 1 - bs * (1 / bs - 1) ≠ 0) :
    Js / bs / (1 - bs * (1 / bs - 1)) = Js / bs ^ 2 := by
  grind

end DrainCurrentOfAFloatingBody
